import Mathlib

/-!
# Source Voltage of a Driven RC Line with a Capacitive Load: Two-Node Model and Full Line

A uniform metal line with total resistance R and total capacitance C is driven through a resistance a·R and loaded at its far end by a capacitance b·C. Inductance and leakage are neglected. Signals vary in time t as exp(−lam·t/(RC)), and the far-end voltage is set to 1.

The two-node model has R between two nodes and C/2 on each, with the load on the far node. V0 is its near-node voltage; −T and K are the coefficients of lam and lam² in its source voltage.

For the full line, lam = x², and y is the position as a fraction of the line's length, from 0 at the driver to 1 at the load. The voltage along the line is taken as cos(x(1 − y)) − b·x·sin(x(1 − y)). D is the source voltage of the full line.
-/

open Real

namespace SourceVoltageOfADrivenRc

/-- In the two-node model, the near-node voltage plus the drop across the driving resistance equals 1 − T·lam + K·lam². This is the source voltage for a far-end voltage of 1. -/
theorem two_node_source_voltage_eq_quadratic (a b lam K T V0 : ℝ) (ha : 0 < a) (hb : 0 < b) (hlam : 0 < lam)
    (eK : K = a * (1 + 2 * b) / 4) (eT : T = 1 / 2 + a + b + a * b)
    (eV0 : V0 = 1 - (1 / 2 + b) * lam) :
    V0 + a * (V0 - 1 - lam * V0 / 2) = 1 - T * lam + K * lam ^ 2 := by
  subst eV0 eT eK
  ring

/-- At the loaded end of the full line, the derivative of the given voltage with respect to y equals b·x² times the voltage there. -/
theorem line_voltage_satisfies_load_condition (b x : ℝ) (hb : 0 < b) (hx : 0 < x) :
    deriv (fun y ↦ cos (x * (1 - y)) - b * x * sin (x * (1 - y))) 1 = b * x ^ 2 * (cos (x * (1 - 1)) - b * x * sin (x * (1 - 1))) := by
  have hder : HasDerivAt (fun y ↦ cos (x * (1 - y)) - b * x * sin (x * (1 - y))) _ 1 :=
    (((hasDerivAt_id' _).const_sub 1).const_mul x).cos.fun_sub ((((hasDerivAt_id' _).const_sub 1).const_mul x).sin.const_mul (b * x))
  rw [hder.deriv]
  simp
  ring

/-- For the given voltage along the full line, the voltage at the driver end minus a times its derivative with respect to y there equals D = (1 − a·b·x²)·cos x − (a + b)·x·sin x. -/
theorem line_source_voltage_eq (a b x D : ℝ) (ha : 0 < a) (hb : 0 < b) (hx : 0 < x)
    (eD : D = (1 - a * b * x ^ 2) * cos x - (a + b) * x * sin x) :
    cos (x * (1 - 0)) - b * x * sin (x * (1 - 0)) - a * deriv (fun y ↦ cos (x * (1 - y)) - b * x * sin (x * (1 - y))) 0 = D := by
  subst eD
  have hder : HasDerivAt (fun y ↦ cos (x * (1 - y)) - b * x * sin (x * (1 - y))) _ 0 :=
    (((hasDerivAt_id' _).const_sub 1).const_mul x).cos.fun_sub ((((hasDerivAt_id' _).const_sub 1).const_mul x).sin.const_mul (b * x))
  rw [hder.deriv]
  ring

end SourceVoltageOfADrivenRc
